import Mathlib

/-!
# Relaxation of copper dishing during polishing of copper and dielectric

Copper lines (area fraction r) and dielectric are polished under a pad of linear springs at fixed mean pressure. Removal rates are proportional to local pressure; Am and Ad are the copper and dielectric blanket rates, hs the mean pad compression (pressure/stiffness). Dishing Ds is dielectric height minus copper height. For −hs/r≤Ds≤hs/(1−r) the pad touches both, removing copper at rate Am(1−(1−r)Ds/hs) and dielectric at Ad(1+r·Ds/hs). With Qs=(1−r)Am+r·Ad, taus=hs/Qs is the relaxation time and Dfs=hs(Am−Ad)/Qs the steady dishing. Dz is the initial dishing, sol the dishing at time ts, and y=Ad/Am the selectivity. For Ad>Am, dR=Ad−Am; Q2 and tau2 stand for Qs and taus; aa and a2 are the steady protrusion −Dfs; xs=Dz/aa. Initial dishings span Dz±ss; es is the tolerance on final dishing. When the nominal dishing reaches zero, the fraction f=1/(1+Dz/aa) of the spread survives.
-/

open Real

namespace RelaxationOfCopperDishingDuringPolishing

/-- For positive dishing Ds, the copper removal rate minus the dielectric removal rate, both taken from the formulas for contact with both levels, equals (Dfs − Ds)/taus. -/
theorem removal_rate_difference_in_relaxation_form (r Am Ad hs Ds Qs Dfs taus : ℝ) (hr : 0 < r) (hAm : 0 < Am) (hAd : 0 < Ad) (hhs : 0 < hs)
    (hDs : 0 < Ds) (hne : Qs ≠ 0) (hne1 : taus ≠ 0) (eQs : Qs = (1 - r) * Am + r * Ad)
    (eDfs : Dfs = hs * (Am - Ad) / Qs) (etaus : taus = hs / Qs) :
    Am * (1 - (1 - r) * Ds / hs) - Ad * (1 + r * Ds / hs) = (Dfs - Ds) / taus := by
  subst etaus eDfs eQs
  grind

/-- The upper contact limit hs/(1 − r) minus the steady dishing equals hs·Ad/((1 − r)Qs). -/
theorem upper_contact_limit_minus_steady_dishing (r Am Ad hs Qs Dfs : ℝ) (hr : 0 < r) (hAm : 0 < Am) (hAd : 0 < Ad) (hhs : 0 < hs)
    (hne : Qs ≠ 0) (hne1 : 1 - r ≠ 0) (hne2 : (1 - r) * Qs ≠ 0)
    (eQs : Qs = (1 - r) * Am + r * Ad) (eDfs : Dfs = hs * (Am - Ad) / Qs) :
    hs / (1 - r) - Dfs = hs * Ad / ((1 - r) * Qs) := by
  subst eDfs eQs
  field_simp
  ring

/-- The steady dishing minus the lower contact limit −hs/r equals hs·Am/(r·Qs). -/
theorem steady_dishing_minus_lower_contact_limit (r Am Ad hs Qs Dfs : ℝ) (hr : 0 < r) (hAm : 0 < Am) (hAd : 0 < Ad) (hhs : 0 < hs)
    (hne : Qs ≠ 0) (hne1 : r * Qs ≠ 0) (eQs : Qs = (1 - r) * Am + r * Ad)
    (eDfs : Dfs = hs * (Am - Ad) / Qs) :
    Dfs + hs / r = hs * Am / (r * Qs) := by
  subst eDfs eQs
  grind

/-- For positive initial dishing and positive time, the time derivative of sol = Dfs + (Dz − Dfs)·exp(−ts/taus) equals the copper removal rate minus the dielectric removal rate, both taken from the contact formulas at dishing sol. -/
theorem exponential_dishing_satisfies_rate_equation (r Am Ad hs Dz ts Qs Dfs taus sol : ℝ) (hr : 0 < r) (hAm : 0 < Am) (hAd : 0 < Ad)
    (hhs : 0 < hs) (hDz : 0 < Dz) (hts : 0 < ts) (hne : Qs ≠ 0) (hne1 : taus ≠ 0)
    (hne2 : (1 - r) * Am + r * Ad ≠ 0) (hne3 : hs / ((1 - r) * Am + r * Ad) ≠ 0)
    (eQs : Qs = (1 - r) * Am + r * Ad) (eDfs : Dfs = hs * (Am - Ad) / Qs)
    (etaus : taus = hs / Qs) (esol : sol = Dfs + (Dz - Dfs) * exp ((-ts) / taus)) :
    deriv (fun ts ↦ hs * (Am - Ad) / ((1 - r) * Am + r * Ad) + (Dz - hs * (Am - Ad) / ((1 - r) * Am + r * Ad)) * exp ((-ts) / (hs / ((1 - r) * Am + r * Ad)))) ts = Am * (1 - (1 - r) * sol / hs) - Ad * (1 + r * sol / hs) := by
  subst esol etaus eDfs eQs
  have hder : HasDerivAt (fun ts ↦ hs * (Am - Ad) / ((1 - r) * Am + r * Ad) + (Dz - hs * (Am - Ad) / ((1 - r) * Am + r * Ad)) * exp ((-ts) / (hs / ((1 - r) * Am + r * Ad)))) _ ts :=
    (((hasDerivAt_id' _).fun_neg.div_const (hs / ((1 - r) * Am + r * Ad))).exp.const_mul (Dz - hs * (Am - Ad) / ((1 - r) * Am + r * Ad))).const_add (hs * (Am - Ad) / ((1 - r) * Am + r * Ad))
  rw [hder.deriv]
  grind

/-- At time zero, the expression Dfs + (Dz − Dfs)·exp(−ts/taus) equals the initial dishing Dz. -/
theorem exponential_dishing_starts_at_initial_value (r Am Ad hs Dz : ℝ) (hr : 0 < r) (hAm : 0 < Am) (hAd : 0 < Ad) (hhs : 0 < hs)
    (hDz : 0 < Dz) (hne : (1 - r) * Am + r * Ad ≠ 0)
    (hne1 : hs / ((1 - r) * Am + r * Ad) ≠ 0) :
    hs * (Am - Ad) / ((1 - r) * Am + r * Ad) + (Dz - hs * (Am - Ad) / ((1 - r) * Am + r * Ad)) * exp ((-0) / (hs / ((1 - r) * Am + r * Ad))) = Dz := by
  norm_num

/-- With dielectric blanket rate y·Am, the negative of the steady dishing equals hs(y − 1)/(1 − r + r·y). -/
theorem steady_protrusion_in_terms_of_selectivity (r Am hs y : ℝ) (hr : 0 < r) (hAm : 0 < Am) (hhs : 0 < hs) (hy : 0 < y)
    (hne : (1 - r) * Am + r * (y * Am) ≠ 0) (hne1 : 1 - r + r * y ≠ 0) :
    -(hs * (Am - y * Am) / ((1 - r) * Am + r * (y * Am))) = hs * (y - 1) / (1 - r + r * y) := by
  field_simp
  ring

/-- Inserting the selectivity y = (hs + (1 − r)aa)/(hs − r·aa) into the steady protrusion hs(y − 1)/(1 − r + r·y) gives aa, provided the denominators are nonzero. -/
theorem selectivity_for_prescribed_protrusion (r hs aa : ℝ) (hr : 0 < r) (hhs : 0 < hs) (haa : 0 < aa)
    (hne : 1 - r + r * ((hs + (1 - r) * aa) / (hs - r * aa)) ≠ 0) (hne1 : hs - r * aa ≠ 0) :
    hs * ((hs + (1 - r) * aa) / (hs - r * aa) - 1) / (1 - r + r * ((hs + (1 - r) * aa) / (hs - r * aa))) = aa := by
  grind

/-- The cross-multiplied difference of the ratios (Dz + aa − ss)/(aa − es) and (Dz + aa + ss)/(aa + es), whose logarithms set the latest and earliest stopping times, equals 2(Dz + aa)(es − f·ss). -/
theorem stopping_window_cross_product_identity (Dz aa ss es : ℝ) (hDz : 0 < Dz) (haa : 0 < aa) (hss : 0 < ss) (hes : 0 < es) :
    (Dz + aa - ss) * (aa + es) - (Dz + aa + ss) * (aa - es) = 2 * (Dz + aa) * (es - ss / (1 + Dz / aa)) := by
  field_simp
  ring

/-- For xs > 0, the function ln(1 + xs) − xs/(1 + xs), the expression for the sensitivity of the time to zero dishing to the relaxation time, has derivative xs/(1 + xs)² with respect to xs. -/
theorem derivative_of_flatness_time_sensitivity (xs : ℝ) (hxs : 0 < xs) :
    deriv (fun xs ↦ log (1 + xs) - xs / (1 + xs)) xs = xs / (1 + xs) ^ 2 := by
  have hder : HasDerivAt (fun xs ↦ log (1 + xs) - xs / (1 + xs)) _ xs :=
    (((hasDerivAt_id' _).const_add 1).log (by positivity)).fun_sub ((hasDerivAt_id' _).fun_div ((hasDerivAt_id' _).const_add 1) (by positivity))
  rw [hder.deriv]
  field_simp
  ring

/-- At the upper contact limit Ds = hs/(1 − r), the rate of change of dishing (Dfs − Ds)/taus equals −Ad/(1 − r). -/
theorem dishing_rate_at_upper_contact_limit (r Am Ad hs Qs Dfs taus : ℝ) (hr : 0 < r) (hAm : 0 < Am) (hAd : 0 < Ad) (hhs : 0 < hs)
    (hne : Qs ≠ 0) (hne1 : taus ≠ 0) (hne2 : 1 - r ≠ 0) (eQs : Qs = (1 - r) * Am + r * Ad)
    (eDfs : Dfs = hs * (Am - Ad) / Qs) (etaus : taus = hs / Qs) :
    (Dfs - hs / (1 - r)) / taus = (-Ad) / (1 - r) := by
  subst etaus eDfs eQs
  grind

/-- For initial dishing at the upper contact limit hs/(1 − r), the surviving fraction f equals (1 − r)dR/(Am + dR), where Am + dR is the dielectric blanket rate. -/
theorem surviving_spread_fraction_at_upper_contact_limit (r Am hs dR Q2 tau2 a2 : ℝ) (hr : 0 < r) (hAm : 0 < Am) (hhs : 0 < hs) (hdR : 0 < dR)
    (hne : Q2 ≠ 0) (hne1 : 1 + hs / ((1 - r) * a2) ≠ 0) (hne2 : (1 - r) * a2 ≠ 0)
    (eQ2 : Q2 = (1 - r) * Am + r * (Am + dR)) (etau2 : tau2 = hs / Q2) (ea2 : a2 = tau2 * dR) :
    1 / (1 + hs / ((1 - r) * a2)) = (1 - r) * dR / (Am + dR) := by
  subst ea2 etau2 eQ2
  grind

end RelaxationOfCopperDishingDuringPolishing
